import Mathlib

/-!
# Drift–diffusion equations with linearly varying carrier currents

Electrons and holes drift and diffuse in one dimension in a semiconductor, in steady state. Mobilities and temperature are constant, the Einstein relation holds, the electrostatic potential is linear in position, and net recombination is uniform. Current densities are positive along +x.

x is the position on a mesh edge of length he, and d is the potential rise over the edge divided by the thermal voltage. K is the elementary charge times the diffusion coefficient of the carrier concerned. J0s and P0 are the electron and hole current densities at x = 0. J1 is the elementary charge times the net recombination rate, so the electron current has slope J1 and the hole current slope −J1.

n is the value at x of a solution of the electron equation, with free constant C. p is the value at x of a particular solution of the hole equation, without the homogeneous term proportional to exp(−d·x/he).
-/

open Real

namespace DriftDiffusionEquationsWithLinearlyVarying

/-- The sum of an exponential term with prefactor C and a term linear in x solves the electron drift–diffusion equation for the current density J0s + J1·x. -/
theorem electron_solution_for_linear_current (x d he K C J0s J1 n : ℝ) (hx : 0 < x) (hd : 0 < d) (hhe : 0 < he) (hK : 0 < K)
    (hC : 0 < C) (hJ0s : 0 < J0s) (hJ1 : 0 < J1)
    (en : n = C * exp (d * x / he) - he / (K * d) * (J0s + he * J1 / d + J1 * x)) :
    K * (deriv (fun x ↦ C * exp (d * x / he) - he / (K * d) * (J0s + he * J1 / d + J1 * x)) x - d / he * n) = J0s + J1 * x := by
  subst en
  have hder : HasDerivAt (fun x ↦ C * exp (d * x / he) - he / (K * d) * (J0s + he * J1 / d + J1 * x)) _ x :=
    ((((hasDerivAt_id' _).const_mul d).div_const he).exp.const_mul C).fun_sub ((((hasDerivAt_id' _).const_mul J1).const_add (J0s + he * J1 / d)).const_mul (he / (K * d)))
  rw [hder.deriv]
  field_simp
  ring

/-- The given function, linear in x, is a particular solution of the hole drift–diffusion equation for the current density P0 − J1·x. -/
theorem hole_particular_solution_for_linear_current (x d he K J1 P0 p : ℝ) (hx : 0 < x) (hd : 0 < d) (hhe : 0 < he) (hK : 0 < K)
    (hJ1 : 0 < J1) (hP0 : 0 < P0)
    (ep : p = (-(P0 / K + J1 * he / (d * K))) * he / d + J1 * he * x / (d * K)) :
    (-K) * (deriv (fun x ↦ (-(P0 / K + J1 * he / (d * K))) * he / d + J1 * he * x / (d * K)) x + d / he * p) = P0 - J1 * x := by
  subst ep
  have hder : HasDerivAt (fun x ↦ (-(P0 / K + J1 * he / (d * K))) * he / d + J1 * he * x / (d * K)) _ x :=
    (((hasDerivAt_id' _).const_mul (J1 * he)).div_const (d * K)).const_add ((-(P0 / K + J1 * he / (d * K))) * he / d)
  rw [hder.deriv]
  field_simp
  ring

end DriftDiffusionEquationsWithLinearlyVarying
